import Mathlib

/-!
# Lithium loss per cycle in a graphite/NMC cell at fixed current

A graphite/NMC cell is charged and discharged with the same constant current, without rests and without a reserve of cyclable lithium. A steady parasitic current, smaller than the cell current, flows throughout the cycle, and each parasitic electron consumes one cyclable lithium. The symbol r is the parasitic current divided by the cell current. During charging the graphite gains lithium at the cell current minus the parasitic current; during discharging it loses lithium at the sum of the two. Equating the gain and the loss gives the discharge time divided by the charge time as (1 - r) / (1 + r), which is also the coulombic efficiency. The loss fraction is the lithium lost per cycle, as charge, divided by the charge passed on charging.
-/

open Real

namespace LithiumLossPerCycleInA

/-- The parasitic charge over one charge and discharge, divided by the charge passed on charging, equals 2r / (1 + r). -/
theorem loss_fraction_from_parasitic_charge (r : ℝ) (hr : 0 < r) :
    r * (1 + (1 - r) / (1 + r)) = 2 * r / (1 + r) := by
  field_simp
  ring

/-- One minus the coulombic efficiency (1 - r) / (1 + r) equals 2r / (1 + r). -/
theorem one_sub_coulombic_efficiency (r : ℝ) (hr : 0 < r) :
    1 - (1 - r) / (1 + r) = 2 * r / (1 + r) := by
  field_simp
  ring

end LithiumLossPerCycleInA
